import Mathlib

/-!
# Hydrogen-limited silicon growth from silane and disilane

Silicon grows on a surface whose sites are paired in dimers, each empty or holding two H atoms. A hydride molecule reacts with an empty dimer at rate g and leaves all its silicon and hydrogen there. One H pair goes onto the dimer; the rest stays in the attached fragment, which refills the dimer at once after each loss. Hydrogen leaves only as H₂, at rate k per filled dimer. The number of H pairs per molecule is m: 2 for silane, which brings one Si atom, and 3 for disilane, which brings two.

In the steady state the filled fraction of dimers is m g/(k + m g), and molecules react at the rate g k/(k + m g) per dimer, counting filled and empty ones. The growth rate is proportional to this reaction rate. Both gases are compared at the same density of dimers.
-/

open Real

namespace HydrogenLimitedSiliconGrowthFromSilane

/-- For equal g and equal k, the ratio of the steady growth rate from disilane to that from silane, 2(k + 2g)/(k + 3g), equals 4/3 plus 2k/(3(k + 3g)). -/
theorem disilane_silane_growth_ratio_eq_four_thirds_add (k g : ℝ) (hk : 0 < k) (hg : 0 < g) :
    2 * (k + 2 * g) / (k + 3 * g) = 4 / 3 + 2 * k / (3 * (k + 3 * g)) := by
  field_simp
  ring

/-- The derivative of the logarithm of the steady reaction rate per dimer with respect to ln g, at fixed k and m, equals the empty fraction of the dimers. -/
theorem reaction_order_in_g_eq_empty_fraction (k g m : ℝ) (hk : 0 < k) (hg : 0 < g) (hm : 0 < m) :
    g * deriv (fun g ↦ log (g * k / (k + m * g))) g = 1 - m * g / (k + m * g) := by
  have hder : HasDerivAt (fun g ↦ log (g * k / (k + m * g))) _ g :=
    (((hasDerivAt_id' _).mul_const k).fun_div (((hasDerivAt_id' _).const_mul m).const_add k) (by positivity)).log (by positivity)
  rw [hder.deriv]
  field_simp

/-- The derivative of the logarithm of the steady reaction rate per dimer with respect to ln k, at fixed g and m, equals the filled fraction of the dimers. -/
theorem reaction_order_in_k_eq_filled_fraction (k g m : ℝ) (hk : 0 < k) (hg : 0 < g) (hm : 0 < m) :
    k * deriv (fun k ↦ log (g * k / (k + m * g))) k = m * g / (k + m * g) := by
  have hder : HasDerivAt (fun k ↦ log (g * k / (k + m * g))) _ k :=
    (((hasDerivAt_id' _).const_mul g).fun_div ((hasDerivAt_id' _).add_const (m * g)) (by positivity)).log (by positivity)
  rw [hder.deriv]
  field_simp
  ring

end HydrogenLimitedSiliconGrowthFromSilane
